import Mathlib

/-!
# Pore Closure by Power-Law Creep: Density Rate and Creep Exponent

An empty spherical pore sits in a concentric shell of incompressible solid under an external pressure. At time t = 0 the pore has radius a and the shell has outer radius b. The radial velocity at distance r from the centre is −Q/r², so the cube of each radius falls at the rate 3Q. The porosity is the cube of the ratio of pore radius to outer radius, and the relative density is one minus the porosity.

The solid creeps at an equivalent rate ε̇₀(σₑ/σ₀)ⁿ, where σₑ is the equivalent stress, n the creep exponent, and ε̇₀ and σ₀ the reference rate and stress. L is the natural logarithm of the inverse porosity, and q is the external pressure divided by σ₀. At fixed L, q and ε̇₀, the densification rate depends on n only through the factor (3q/(2n(1 − exp(−L/n))))ⁿ.
-/

open Real

namespace PoreClosureByPowerLawCreep

/-- With the cubes of both radii falling at the rate 3Q, the time derivative of the relative density at t = 0 is 3Q/b³ times the relative density at that moment. -/
theorem deriv_relative_density_at_time_zero (a b Q : ℝ) (ha : 0 < a) (hb : 0 < b) (hQ : 0 < Q) (hne : b ^ 3 - 3 * Q * 0 ≠ 0) :
    deriv (fun t ↦ 1 - (a ^ 3 - 3 * Q * t) / (b ^ 3 - 3 * Q * t)) 0 = 3 * Q * (1 - a ^ 3 / b ^ 3) / b ^ 3 := by
  have hder : HasDerivAt (fun t ↦ 1 - (a ^ 3 - 3 * Q * t) / (b ^ 3 - 3 * Q * t)) _ 0 :=
    ((((hasDerivAt_id' _).const_mul (3 * Q)).const_sub (a ^ 3)).fun_div (((hasDerivAt_id' _).const_mul (3 * Q)).const_sub (b ^ 3)) (by positivity)).const_sub 1
  rw [hder.deriv]
  field_simp
  ring

/-- The logarithm of the n-dependent factor in the densification rate has, at n = 1, the derivative log(3q/(2(1 − exp(−L)))) − 1 + L exp(−L)/(1 − exp(−L)) with respect to n. -/
theorem deriv_log_rate_factor_at_creep_exponent_one (L q : ℝ) (hL : 0 < L) (hq : 0 < q) (hne : 2 * 1 * (1 - exp ((-L) / 1)) ≠ 0)
    (hne1 : 2 * (1 - exp (-L)) ≠ 0) (hne2 : 1 - exp (-L) ≠ 0) :
    deriv (fun n ↦ n * log (3 * q / (2 * n * (1 - exp ((-L) / n))))) 1 = log (3 * q / (2 * (1 - exp (-L)))) - 1 + L * exp (-L) / (1 - exp (-L)) := by
  have hder : HasDerivAt (fun n ↦ n * log (3 * q / (2 * n * (1 - exp ((-L) / n))))) _ 1 :=
    (hasDerivAt_id' _).fun_mul (((hasDerivAt_const _ (3 * q)).fun_div (((hasDerivAt_id' _).const_mul 2).fun_mul (((hasDerivAt_const _ (-L)).fun_div (hasDerivAt_id' _) (by positivity)).exp.const_sub 1)) (by positivity)).log (by positivity))
  rw [hder.deriv]
  field_simp
  ring

end PoreClosureByPowerLawCreep
